import Mathlib

/-!
# Hopping diffusion of hydrogen with random barriers: mean jump rate and effective medium

Single hydrogen atoms in a model oxide hop without interacting between neighbouring sites of equal energy, a distance a apart. Each bond between neighbours has one jump rate, the same in both directions.

In the first model, the bonds of a chain alternate between the rates u and v. The diffusion coefficient at time t is then D(t) = a² {2uv/(u + v) + [(u − v)²/(2(u + v))] exp(−2(u + v)t)}.

In the second model, each site of a lattice has Z neighbours. A fraction p of the bonds, placed at random, is open with a common rate w₀, and the rest have rate zero. The effective-medium approximation replaces all bonds by uniform ones of rate w_m, chosen so that the extra occupation drop across a reinserted original bond vanishes on average. The ratio w_m/w₀ appears as (p − 2/Z)/(1 − 2/Z).
-/

open Real

namespace HoppingDiffusionOfHydrogenWithRandom

/-- In the alternating chain, the long-time part of D/a² and the initial value of its decaying part add up to the mean jump rate (u + v)/2. -/
theorem initial_diffusion_coefficient_eq_mean_rate (u v : ℝ) (hu : 0 < u) (hv : 0 < v) :
    2 * u * v / (u + v) + (u - v) ^ 2 / (2 * (u + v)) = (u + v) / 2 := by
  field_simp
  ring

/-- The rate ratio w_m/w₀ = (p − 2/Z)/(1 − 2/Z) satisfies the effective-medium condition for a lattice with a fraction p of open bonds, provided the denominators involved are nonzero. -/
theorem effective_medium_rate_satisfies_closed_bond_condition (p Z : ℝ) (hp : 0 < p) (hZ : 0 < Z)
    (hne : 1 + (Z / 2 - 1) * (p - 2 / Z) / (1 - 2 / Z) ≠ 0) (hne1 : 1 - 2 / Z ≠ 0)
    (hne2 : Z / 2 - 1 ≠ 0) :
    p * (1 - (p - 2 / Z) / (1 - 2 / Z)) / (1 + (Z / 2 - 1) * (p - 2 / Z) / (1 - 2 / Z)) = (1 - p) / (Z / 2 - 1) := by
  grind

end HoppingDiffusionOfHydrogenWithRandom
